import Mathlib

/-!
# Radical flux to a flat surface with recombination in the liquid

Radicals form at a uniform rate P in a semi-infinite liquid at rest, diffuse with coefficient Ds, and recombine with loss rate 2·kk·c², c being their density. J is their steady flux into a flat surface.

In the first case the surface consumes radicals by a first-order reaction, and z is the ratio of surface to bulk density. Their deficit is modelled by one mode exp(−qξ), where ξ is distance in units of √Ds/(2·kk·P)^(1/4). Galerkin projection gives q² = 2 − (2/3)(1 − z). The exponent n = d ln J/d ln P satisfies n = 1/2 + σ = 3/4 − mσ, with σ = d ln z/d ln P and m = 3z(1 + z)/(2(1 − z)(2 + z)).

In the second case the surface absorbs perfectly, a scavenger adds the loss rate k1s·c, and cb is the bulk density. Then J = cb·√(Ds·(k1s + (8/3)·kk·cb)). These relations are taken as premises.
-/

open Real

namespace RadicalFluxToAFlatSurface

/-- For a surface with a first-order reaction, the expression 2 − (2/3)(1 − z) for the squared decay constant q² of the mode equals (2/3)(2 + z). -/
theorem mode_decay_constant_sq_simplifies (z : ℝ) (hz : 0 < z) :
    2 - 2 / 3 * (1 - z) = 2 / 3 * (2 + z) := by
  ring

/-- The expression (3/4 + m/2)/(1 + m) for the flux exponent n, with m = 3z(1 + z)/(2(1 − z)(2 + z)), equals 3/(4 + z + z²) for z > 0, provided the denominators are nonzero. -/
theorem surface_reaction_flux_exponent_simplifies (z : ℝ) (hz : 0 < z) (hne : 1 + 3 * z * (1 + z) / (2 * (1 - z) * (2 + z)) ≠ 0)
    (hne1 : 4 * (1 - z) * (2 + z) ≠ 0) (hne2 : 2 * (1 - z) * (2 + z) ≠ 0) :
    (3 / 4 + 3 * z * (1 + z) / (4 * (1 - z) * (2 + z))) / (1 + 3 * z * (1 + z) / (2 * (1 - z) * (2 + z))) = 3 / (4 + z + z ^ 2) := by
  grind

/-- For positive Ds, kk, k1s and cb, the flux J = cb·√(Ds·(k1s + (8/3)·kk·cb)) has the logarithmic derivative cb·d(ln J)/d(cb) = 3(s + 2)/(3s + 4). Here s = k1s/(2·kk·cb) is the ratio of scavenging to recombination in the bulk. -/
theorem log_derivative_of_flux_in_bulk_density_with_scavenger (Ds kk k1s cb : ℝ) (hDs : 0 < Ds) (hkk : 0 < kk) (hk1s : 0 < k1s) (hcb : 0 < cb) :
    cb * deriv (fun cb ↦ log (cb * √(Ds * (k1s + 8 / 3 * kk * cb)))) cb = 3 * (k1s / (2 * kk * cb) + 2) / (3 * k1s / (2 * kk * cb) + 4) := by
  have hder : HasDerivAt (fun cb ↦ log (cb * √(Ds * (k1s + 8 / 3 * kk * cb)))) _ cb :=
    ((hasDerivAt_id' _).fun_mul (((((hasDerivAt_id' _).const_mul (8 / 3 * kk)).const_add k1s).const_mul Ds).sqrt (by positivity))).log (by positivity)
  rw [hder.deriv]
  field_simp
  rw [Real.sq_sqrt (by positivity)]
  ring

end RadicalFluxToAFlatSurface
